import Mathlib

/-!
# Diffusion, capillarity and the tip speed of a metal dendrite

A metal dendrite tip, modelled as an isolated sphere of radius r, grows by quasi-steady ion diffusion in excess supporting electrolyte, with fast kinetics and constant interface energy per area g0.

Symbols: rho, distance from the centre; c0, c1, bulk and surface metal-ion concentrations; Ds, zs, that ion's diffusion coefficient and charge number; V0, the metal's molar volume; es, overpotential (positive for deposition); Fs, Faraday constant; Rg, gas constant; Ts, temperature.

With d0 = zs·Fs·es/(Rg·Ts), capillary length ell0 = 2·g0·V0/(Rg·Ts) and x = ell0/r, the tip speed is (Ds·c0·V0/ell0)·x·(1 − exp(x − d0)), linearised for small d0 to Ds·c0·V0·(d0/r − ell0/r²).

The supporting acid, of bulk concentration ca0, has monovalent, Boltzmann-distributed ions and shares its anion with the metal salt; y is the liquid's potential relative to the bulk, in units of Rg·Ts/Fs. All variables are taken positive.
-/

open Real

namespace DiffusionCapillarityAndTheTipSpeed

/-- For the concentration profile c0 − (c0 − c1)·r/rho, the radial gradient times rho² equals (c0 − c1)·r, independent of rho. -/
theorem radius_sq_mul_concentration_gradient_eq_const (rho r c0 c1 : ℝ) (hrho : 0 < rho) (hr : 0 < r) (hc0 : 0 < c0) (hc1 : 0 < c1) :
    rho ^ 2 * deriv (fun rho ↦ c0 - (c0 - c1) * r / rho) rho = (c0 - c1) * r := by
  have hder : HasDerivAt (fun rho ↦ c0 - (c0 - c1) * r / rho) _ rho :=
    ((hasDerivAt_const _ ((c0 - c1) * r)).fun_div (hasDerivAt_id' _) (by positivity)).const_sub c0
  rw [hder.deriv]
  field_simp
  ring

/-- For the profile c0 − (c0 − c1)·r/rho, the diffusion flux into the tip, Ds times the radial gradient at rho = r, equals Ds·(c0 − c1)/r. -/
theorem diffusion_flux_into_tip_surface (r Ds c0 c1 : ℝ) (hr : 0 < r) (hDs : 0 < Ds) (hc0 : 0 < c0) (hc1 : 0 < c1) :
    Ds * deriv (fun rho ↦ c0 - (c0 - c1) * r / rho) r = Ds * (c0 - c1) / r := by
  have hder : HasDerivAt (fun rho ↦ c0 - (c0 - c1) * r / rho) _ r :=
    ((hasDerivAt_const _ ((c0 - c1) * r)).fun_div (hasDerivAt_id' _) (by positivity)).const_sub c0
  rw [hder.deriv]
  field_simp
  ring

/-- The linearised tip speed divided by Ds·c0·V0 has derivative (2·ell0 − d0·r)/r³ with respect to the tip radius r. -/
theorem deriv_linearised_speed_wrt_radius (r ell0 d0 : ℝ) (hr : 0 < r) (hell0 : 0 < ell0) (hd0 : 0 < d0) :
    deriv (fun r ↦ d0 / r - ell0 / r ^ 2) r = (2 * ell0 - d0 * r) / r ^ 3 := by
  have hder : HasDerivAt (fun r ↦ d0 / r - ell0 / r ^ 2) _ r :=
    ((hasDerivAt_const _ d0).fun_div (hasDerivAt_id' _) (by positivity)).fun_sub ((hasDerivAt_const _ ell0).fun_div ((hasDerivAt_id' _).fun_pow 2) (by positivity))
  rw [hder.deriv]
  field_simp
  ring

/-- At the radius 4·g0·V0/(zs·Fs·es), which is 2·ell0/d0, the linearised tip speed equals Ds·c0·(zs·Fs·es)²/(8·g0·Rg·Ts). This value is quadratic in the overpotential and independent of the molar volume. -/
theorem linearised_speed_at_optimal_radius (Ds c0 g0 V0 zs Fs es Rg Ts : ℝ) (hDs : 0 < Ds) (hc0 : 0 < c0) (hg0 : 0 < g0)
    (hV0 : 0 < V0) (hzs : 0 < zs) (hFs : 0 < Fs) (hes : 0 < es) (hRg : 0 < Rg) (hTs : 0 < Ts) :
    Ds * c0 * V0 * (zs * Fs * es / (Rg * Ts * (4 * g0 * V0 / (zs * Fs * es))) - 2 * g0 * V0 / (Rg * Ts * (4 * g0 * V0 / (zs * Fs * es)) ^ 2)) = Ds * c0 * (zs * Fs * es) ^ 2 / (8 * g0 * Rg * Ts) := by
  field_simp
  ring

/-- The linearised tip speed at radius r, relative to its value Ds·c0·V0·d0²/(4·ell0) at radius 2·ell0/d0, equals 1 − (1 − 2·ell0/(d0·r))². The common factor Ds·c0·V0 is cancelled in the statement. -/
theorem linearised_speed_ratio_eq_one_sub_square (r ell0 d0 : ℝ) (hr : 0 < r) (hell0 : 0 < ell0) (hd0 : 0 < d0) :
    (d0 / r - ell0 / r ^ 2) / (d0 ^ 2 / (4 * ell0)) = 1 - (1 - 2 * ell0 / (d0 * r)) ^ 2 := by
  field_simp
  ring

/-- The tip speed before linearisation, in units of Ds·c0·V0/ell0, has derivative 1 − (1 + x)·exp(x − d0) with respect to x = ell0/r. -/
theorem deriv_full_speed_wrt_scaled_curvature (x d0 : ℝ) (hx : 0 < x) (hd0 : 0 < d0) :
    deriv (fun x ↦ x * (1 - exp (x - d0))) x = 1 - (1 + x) * exp (x - d0) := by
  have hder : HasDerivAt (fun x ↦ x * (1 - exp (x - d0))) _ x :=
    (hasDerivAt_id' _).fun_mul (((hasDerivAt_id' _).sub_const d0).exp.const_sub 1)
  rw [hder.deriv]
  ring

/-- Local neutrality gives the metal-ion concentration as the anion concentration (ca0 + zs·c0)·exp(y) minus the acid-cation concentration ca0·exp(−y), all divided by zs. For y > 0, its derivative with respect to y is the sum of these two concentrations divided by zs. -/
theorem deriv_neutral_metal_ion_concentration_wrt_potential (y c0 zs ca0 : ℝ) (hy : 0 < y) (hc0 : 0 < c0) (hzs : 0 < zs) (hca0 : 0 < ca0) :
    deriv (fun y ↦ ((ca0 + zs * c0) * exp y - ca0 * exp (-y)) / zs) y = (ca0 * exp (-y) + (ca0 + zs * c0) * exp y) / zs := by
  have hder : HasDerivAt (fun y ↦ ((ca0 + zs * c0) * exp y - ca0 * exp (-y)) / zs) _ y :=
    (((hasDerivAt_id' _).exp.const_mul (ca0 + zs * c0)).fun_sub ((hasDerivAt_id' _).fun_neg.exp.const_mul ca0)).div_const zs
  rw [hder.deriv]
  ring

end DiffusionCapillarityAndTheTipSpeed
